import Mathlib

/-!
# Bond length, bulk modulus and plastic flow under a flat punch

In a model of tetrahedral semiconductors, all bonds of a crystal have the same length, d. The energy per bond at bond length x is −2·v/x² + Q/x⁴, where v/x² is the bonding energy V₂ and Q/x⁴ the overlap repulsion V₀; v and Q are positive constants. At the equilibrium bond length d, the bulk modulus of this model is 2·V₂/(√3·d³).

A long, rigid flat punch sinks into an elastic–perfectly plastic body in plane strain. The body flows when the largest shear stress reaches s. On either side, below the surface, lies a fan centred on an edge of the punch. In it, material moves along circular arcs with the constant speed u; r is the distance from the centre and th the angle from the fan's outer side. The pressure in the fan is s + 2·s·th.
-/

open Real

namespace BondLengthBulkModulusAndPlastic

/-- The derivative of the energy per bond with respect to the bond length, taken at d, is 4·V₂/d − 4·V₀/d, with V₂ and V₀ taken at d. -/
theorem deriv_bond_energy (d v Q : ℝ) (hd : 0 < d) (hv : 0 < v) (hQ : 0 < Q) :
    deriv (fun x ↦ (-2) * v / x ^ 2 + Q / x ^ 4) d = 4 * (v / d ^ 2) / d - 4 * (Q / d ^ 4) / d := by
  have hder : HasDerivAt (fun x ↦ (-2) * v / x ^ 2 + Q / x ^ 4) _ d :=
    ((hasDerivAt_const _ ((-2) * v)).fun_div ((hasDerivAt_id' _).fun_pow 2) (by positivity)).fun_add ((hasDerivAt_const _ Q).fun_div ((hasDerivAt_id' _).fun_pow 4) (by positivity))
  rw [hder.deriv]
  field_simp
  ring

/-- A cubic diamond cell with edge 4·d/√3 and 16 bonds has the volume 4·d³/(3·√3) per bond. -/
theorem diamond_volume_per_bond (d : ℝ) (hd : 0 < d) :
    (4 * d / √3) ^ 3 / 16 = 4 * d ^ 3 / (3 * √3) := by
  field_simp
  rw [Real.sq_sqrt (by positivity)]
  ring

/-- The logarithmic slope of the bulk modulus 2·V₂/(√3·d³) against the bond length d is −5 when V₂ = v/d² with constant v. -/
theorem bulk_modulus_log_slope_eq_neg_five (d v : ℝ) (hd : 0 < d) (hv : 0 < v) :
    d * deriv (fun d ↦ log (2 * (v / d ^ 2) / (√3 * d ^ 3))) d = -5 := by
  have hder : HasDerivAt (fun d ↦ log (2 * (v / d ^ 2) / (√3 * d ^ 3))) _ d :=
    ((((hasDerivAt_const _ v).fun_div ((hasDerivAt_id' _).fun_pow 2) (by positivity)).const_mul 2).fun_div (((hasDerivAt_id' _).fun_pow 3).const_mul (√3)) (by positivity)).log (by positivity)
  rw [hder.deriv]
  field_simp
  ring

/-- For the angular velocity u/r in the fan, the magnitude of the shear rate, −r times the derivative of u/r with respect to r, is u/r. -/
theorem fan_shear_rate (r u : ℝ) (hr : 0 < r) (hu : 0 < u) :
    (-r) * deriv (fun r ↦ u / r) r = u / r := by
  have hder : HasDerivAt (fun r ↦ u / r) _ r :=
    (hasDerivAt_const _ u).fun_div (hasDerivAt_id' _) (by positivity)
  rw [hder.deriv]
  field_simp
  ring

/-- The pressure s + 2·s·th in the fan has the gradient 2·s/r along an arc of radius r. -/
theorem fan_pressure_gradient_along_arc (r s th : ℝ) (hr : 0 < r) (hs : 0 < s) (hth : 0 < th) :
    deriv (fun th ↦ s + 2 * s * th) th / r = 2 * s / r := by
  have hder : HasDerivAt (fun th ↦ s + 2 * s * th) _ th :=
    ((hasDerivAt_id' _).const_mul (2 * s)).const_add s
  rw [hder.deriv]
  ring

end BondLengthBulkModulusAndPlastic
